import Mathlib

/-!
# Temperature dependence of antimony outdiffusion and of the silicon growth rate

Silicon grows from SiCl₄ at rate v over an antimony-doped buried layer. At fixed thickness W, the antimony edge has width L = 2√(DW/v), assuming constant diffusivity D and W ≫ L.

In the first theorem, t is absolute temperature, u is Boltzmann's constant k_B, and ea is half the activation energy of D minus half that of v. Both follow Arrhenius laws, so L ∝ exp(−ea/(u·t)).

In the other two, b = 1/(k_B·T) at temperature T, and gas transport acts in series with a first-order surface reaction: 1/v = 1/v_m + 1/v_s. Transport alone would allow v_m, with 1/v_m = u·exp(eb·b); reaction alone would allow v_s, with 1/v_s = w·exp(ec·b). Here u and w are constant prefactors, eb and ec the constant activation energies of transport and reaction, and fS = v/v_s is the reaction's share of 1/v. All these quantities are taken positive.
-/

open Real

namespace TemperatureDependenceOfAntimonyOutdiffusionAnd

/-- The logarithm of the Arrhenius factor exp(−ea/(u·t)) of the outdiffusion length has derivative ea/(u·t²) with respect to the temperature t. -/
theorem log_outdiffusion_length_temperature_derivative (t u ea : ℝ) (ht : 0 < t) (hu : 0 < u) (hea : 0 < ea) :
    deriv (fun t ↦ log (exp ((-ea) / (u * t)))) t = ea / (u * t ^ 2) := by
  have hder : HasDerivAt (fun t ↦ log (exp ((-ea) / (u * t)))) _ t :=
    ((hasDerivAt_const _ (-ea)).fun_div ((hasDerivAt_id' _).const_mul u) (by positivity)).exp.log (by positivity)
  rw [hder.deriv]
  field_simp
  ring

/-- For transport and reaction in series, the apparent activation energy of growth, the derivative of ln(1/v) with respect to b, equals (1 − fS)·eb + fS·ec. -/
theorem growth_activation_energy_is_weighted_mean (u w b eb ec fS : ℝ) (hu : 0 < u) (hw : 0 < w) (hb : 0 < b) (heb : 0 < eb) (hec : 0 < ec)
    (efS : fS = w * exp (ec * b) / (u * exp (eb * b) + w * exp (ec * b))) :
    deriv (fun b ↦ log (u * exp (eb * b) + w * exp (ec * b))) b = (1 - fS) * eb + fS * ec := by
  subst efS
  have hder : HasDerivAt (fun b ↦ log (u * exp (eb * b) + w * exp (ec * b))) _ b :=
    ((((hasDerivAt_id' _).const_mul eb).exp.const_mul u).fun_add (((hasDerivAt_id' _).const_mul ec).exp.const_mul w)).log (by positivity)
  rw [hder.deriv]
  field_simp
  ring

/-- The reaction's share fS of the inverse growth rate has derivative fS·(1 − fS)·(ec − eb) with respect to b = 1/(k_B·T). -/
theorem reaction_share_inverse_temperature_derivative (u w b eb ec fS : ℝ) (hu : 0 < u) (hw : 0 < w) (hb : 0 < b) (heb : 0 < eb) (hec : 0 < ec)
    (efS : fS = w * exp (ec * b) / (u * exp (eb * b) + w * exp (ec * b))) :
    deriv (fun b ↦ w * exp (ec * b) / (u * exp (eb * b) + w * exp (ec * b))) b = fS * (1 - fS) * (ec - eb) := by
  subst efS
  have hder : HasDerivAt (fun b ↦ w * exp (ec * b) / (u * exp (eb * b) + w * exp (ec * b))) _ b :=
    (((hasDerivAt_id' _).const_mul ec).exp.const_mul w).fun_div ((((hasDerivAt_id' _).const_mul eb).exp.const_mul u).fun_add (((hasDerivAt_id' _).const_mul ec).exp.const_mul w)) (by positivity)
  rw [hder.deriv]
  field_simp
  ring

end TemperatureDependenceOfAntimonyOutdiffusionAnd
